import Mathlib

/-!
# Mass and snap feedforward for a stage with two flexible modes

An undamped linear stage moves along one axis in open loop, driven by an actuator force. Its position at the point of interest is the sum of a rigid-body coordinate and two flexible modes. Stage and reference start from zero initial values, and all relations are in the Laplace domain, at real s > 0.

The stage has mass mu. The modes have angular frequencies v1 and v2. Their coefficients b1 and b2, taken as positive, are each the product of the mode shape at the actuator and at the point of interest, divided by the modal mass. Gs is the transfer function from force to position, and Hs is its flexible part. Cs = b1/v1² + b2/v2² is the static compliance of the flexible modes, and Ds = b1/v1⁴ + b2/v2⁴. The relative error is position minus reference, divided by the reference.
-/

open Real

namespace MassAndSnapFeedforwardForA

/-- The inverse of the transfer function from force to position equals the rigid-body inverse mu·s² divided by 1 + mu·s²·Hs. -/
theorem inverse_transfer_function_eq (s mu b1 b2 v1 v2 Hs Gs : ℝ) (hs : 0 < s) (hmu : 0 < mu) (hb1 : 0 < b1) (hb2 : 0 < b2)
    (hv1 : 0 < v1) (hv2 : 0 < v2) (eHs : Hs = b1 / (s ^ 2 + v1 ^ 2) + b2 / (s ^ 2 + v2 ^ 2))
    (eGs : Gs = 1 / (mu * s ^ 2) + Hs) :
    1 / Gs = mu * s ^ 2 / (1 + mu * s ^ 2 * Hs) := by
  subst eGs eHs
  field_simp

/-- When the force is mu·s² times the reference, the relative error equals mu·Cs·s² − mu·Ds·s⁴ plus an explicit modal term with the prefactor mu·s⁶. -/
theorem mass_feedforward_relative_error_eq (s mu b1 b2 v1 v2 Cs Ds Hs Gs : ℝ) (hs : 0 < s) (hmu : 0 < mu) (hb1 : 0 < b1)
    (hb2 : 0 < b2) (hv1 : 0 < v1) (hv2 : 0 < v2) (eCs : Cs = b1 / v1 ^ 2 + b2 / v2 ^ 2)
    (eDs : Ds = b1 / v1 ^ 4 + b2 / v2 ^ 4)
    (eHs : Hs = b1 / (s ^ 2 + v1 ^ 2) + b2 / (s ^ 2 + v2 ^ 2))
    (eGs : Gs = 1 / (mu * s ^ 2) + Hs) :
    Gs * mu * s ^ 2 - 1 = mu * Cs * s ^ 2 - mu * Ds * s ^ 4 + mu * s ^ 6 * (b1 / (v1 ^ 4 * (s ^ 2 + v1 ^ 2)) + b2 / (v2 ^ 4 * (s ^ 2 + v2 ^ 2))) := by
  subst eGs eHs eDs eCs
  field_simp
  ring

/-- When the force is mu·s² − mu²·Cs·s⁴ times the reference, the relative error equals −(mu·Ds + mu²·Cs²)·s⁴ plus an explicit modal term with the prefactor mu·s⁶. In that term the contributions of the two modes carry the factors 1 + mu·Cs·v1² and 1 + mu·Cs·v2². -/
theorem mass_and_snap_feedforward_relative_error_eq (s mu b1 b2 v1 v2 Cs Ds Hs Gs : ℝ) (hs : 0 < s) (hmu : 0 < mu) (hb1 : 0 < b1)
    (hb2 : 0 < b2) (hv1 : 0 < v1) (hv2 : 0 < v2) (eCs : Cs = b1 / v1 ^ 2 + b2 / v2 ^ 2)
    (eDs : Ds = b1 / v1 ^ 4 + b2 / v2 ^ 4)
    (eHs : Hs = b1 / (s ^ 2 + v1 ^ 2) + b2 / (s ^ 2 + v2 ^ 2))
    (eGs : Gs = 1 / (mu * s ^ 2) + Hs) :
    Gs * (mu * s ^ 2 - mu ^ 2 * Cs * s ^ 4) - 1 = (-(mu * Ds + mu ^ 2 * Cs ^ 2)) * s ^ 4 + mu * s ^ 6 * (b1 * (1 + mu * Cs * v1 ^ 2) / (v1 ^ 4 * (s ^ 2 + v1 ^ 2)) + b2 * (1 + mu * Cs * v2 ^ 2) / (v2 ^ 4 * (s ^ 2 + v2 ^ 2))) := by
  subst eGs eHs eDs eCs
  field_simp
  ring

end MassAndSnapFeedforwardForA
